import Mathlib

/-!
# Ligand balance and site conversions in dechlorosilylation atomic layer deposition

Atomic layer deposition alternates pulses of a chloride of A, with za chlorine atoms per molecule, and a compound of B, with zb silyl groups. Each reacting molecule leaves its central atom in the solid; ligands leave only as R₃SiCl, one of each kind per molecule. Per unit area, Na and Nb count deposited A and B atoms, and Pa and Pb count R₃SiCl molecules released in the chloride and silyl pulses.

In a two-state model without buried ligands, each surface site carries either silyl groups or chlorine. The chloride pulse converts a fraction x of the silyl sites to chlorine sites; the silyl pulse then converts a fraction y of the chlorine sites to silyl sites. With t the fraction of silyl sites before a cycle, the pulses convert fractions x·t and y·(1 − (1 − x)·t) of all sites.
-/

open Real

namespace LigandBalanceAndSiteConversionsIn

/-- The change in the solid's chlorine content, za·Na − Pa − Pb, minus the change in its silyl content, zb·Nb − Pa − Pb, equals za·Na − zb·Nb. The amounts of R₃SiCl released in the two pulses cancel. -/
theorem ligand_balance_independent_of_release (za zb Na Nb Pa Pb : ℝ) (hza : 0 < za) (hzb : 0 < zb) (hNa : 0 < Na) (hNb : 0 < Nb)
    (hPa : 0 < Pa) (hPb : 0 < Pb) :
    za * Na - Pa - Pb - (zb * Nb - Pa - Pb) = za * Na - zb * Nb := by
  ring

/-- Starting from a silyl fraction t, subtracting the sites converted by the chloride pulse and adding those converted by the silyl pulse gives the silyl fraction y + (1 − x)(1 − y)·t. -/
theorem silyl_fraction_after_one_cycle (x y t : ℝ) (hx : 0 < x) (hy : 0 < y) (ht : 0 < t) :
    t - x * t + y * (1 - (1 - x) * t) = y + (1 - x) * (1 - y) * t := by
  ring

/-- At the steady silyl fraction y/(1 − (1 − x)(1 − y)), with nonzero denominator, the silyl pulse converts the same fraction of all sites as the chloride pulse, namely x·y/(1 − (1 − x)(1 − y)). -/
theorem pulses_convert_equal_fractions_at_steady_coverage (x y : ℝ) (hx : 0 < x) (hy : 0 < y) (hne : 1 - (1 - x) * (1 - y) ≠ 0) :
    y * (1 - (1 - x) * y / (1 - (1 - x) * (1 - y))) = x * y / (1 - (1 - x) * (1 - y)) := by
  field_simp
  ring

end LigandBalanceAndSiteConversionsIn
